import Mathlib

/-!
# Linear Jahn–Teller coupling of t₂g carriers to the e modes of an octahedron

Carriers on an octahedral site, as in a Ti³⁺ polaron, occupy three degenerate t₂g orbitals xy, yz, zx. They couple linearly to two harmonic e modes Q = (Q_θ, Q_ε) with mass Ms and angular frequency ws. The coupling energy is Fs A·Q, where Fs is the positive coupling constant and A = n1 e_xy + n2 e_yz + n3 e_zx. Here n1, n2, n3 are the occupations of xy, yz, zx, summed over spin; these commuting operators are represented by real numbers. The unit vectors are e_xy = (1, 0), e_yz = (−1/2, √3/2) and e_zx = (−1/2, −√3/2).

For one carrier, a distortion q along its orbital's unit vector has the potential energy Ms ws² q²/2 + Fs q. The Jahn–Teller energy is E_JT = Fs²/(2 Ms ws²). Shifting the oscillators by the Lang–Firsov transformation gives the site the energy term −E_JT A².
-/

open Real

namespace LinearJahnTellerCouplingOfT

/-- At the distortion q = −Fs/(Ms ws²), the elastic energy and the coupling energy of one carrier add up to −Fs²/(2 Ms ws²), which is −E_JT. -/
theorem potential_at_jahn_teller_distortion_eq_neg_jahn_teller_energy (Fs Ms ws : ℝ) (hFs : 0 < Fs) (hMs : 0 < Ms) (hws : 0 < ws) :
    Ms * ws ^ 2 * ((-Fs) / (Ms * ws ^ 2)) ^ 2 / 2 + Fs * ((-Fs) / (Ms * ws ^ 2)) = (-Fs ^ 2) / (2 * Ms * ws ^ 2) := by
  field_simp
  ring

/-- The squared length of A = (n1 − n2/2 − n3/2, √3 (n2 − n3)/2) equals the sum of the squared orbital occupations minus the products of the occupations for the three pairs of different orbitals. -/
theorem coupling_vector_squared_in_orbital_occupations (n1 n2 n3 : ℝ) :
    (n1 - n2 / 2 - n3 / 2) ^ 2 + (√3 * (n2 - n3) / 2) ^ 2 = n1 ^ 2 + n2 ^ 2 + n3 ^ 2 - n1 * n2 - n1 * n3 - n2 * n3 := by
  field_simp
  rw [Real.sq_sqrt (by positivity)]
  ring

end LinearJahnTellerCouplingOfT
